import Mathlib

/-!
# Langmuir adsorption on one class of sites: isosteric heat, pressure response and occupation variance

Identical surface sites are in equilibrium with an ideal gas at pressure p and temperature t. Each site holds at most one molecule, and adsorbed molecules do not interact. Molecules of mass ms strike a site of area ar and stick if it is empty. They desorb at the rate fr·exp(−En/(kk·t)), where fr is the rate prefactor, En the desorption energy and kk Boltzmann's constant; ar, fr and En are independent of temperature.

Balancing adsorption and desorption gives the Langmuir isotherm θ = K·p/(1 + K·p), with K = ar/(fr·√(2π·ms·kk·t))·exp(En/(kk·t)); both formulas are taken as premises. Fixed occupation θ means fixed K·p, so the isosteric heat per molecule, kk·t²·(∂ln p/∂t) at fixed θ, equals −kk·t²·d(ln K)/dt. In the theorems, g1 is the Langmuir constant K at a fixed temperature, and z is θ, the probability that a site is occupied.
-/

open Real

namespace LangmuirAdsorptionOnOneClassOf

/-- For the Langmuir isotherm θ = g1·p/(1 + g1·p) at fixed temperature, the response of the occupation to ln p, written as p·dθ/dp, equals θ(1 − θ). -/
theorem langmuir_occupation_response_to_log_pressure (p g1 : ℝ) (hp : 0 < p) (hg1 : 0 < g1) :
    p * deriv (fun p ↦ g1 * p / (1 + g1 * p)) p = g1 * p / (1 + g1 * p) * (1 - g1 * p / (1 + g1 * p)) := by
  have hder : HasDerivAt (fun p ↦ g1 * p / (1 + g1 * p)) _ p :=
    ((hasDerivAt_id' _).const_mul g1).fun_div (((hasDerivAt_id' _).const_mul g1).const_add 1) (by positivity)
  rw [hder.deriv]
  field_simp

/-- For a site that is empty with probability 1 − z and occupied with probability z, the mean square deviation of the occupation number from its mean z is z(1 − z). -/
theorem site_occupation_variance (z : ℝ) (hz : 0 < z) :
    (1 - z) * (0 - z) ^ 2 + z * (1 - z) ^ 2 = z * (1 - z) := by
  ring

/-- The occupation variance z(1 − z) of a site equals 1/4 minus the square of z − 1/2, the deviation from half filling. -/
theorem occupation_variance_eq_quarter_sub_sq_distance_from_half_filling (z : ℝ) (hz : 0 < z) :
    1 / 4 - (z - 1 / 2) ^ 2 = z * (1 - z) := by
  ring

end LangmuirAdsorptionOnOneClassOf
